import Mathlib

/-!
# Abstraction of adsorbed D by hot H atoms

H atoms strike a metal surface covered with H and D, which react alike. Each incident atom becomes a hot atom that moves from site to site, and each visited site is occupied with probability q, the total coverage, independently of earlier visits. On an empty site the hot atom sticks with probability a; on an occupied site it abstracts the adatom with probability b; otherwise it moves on. No other process changes the coverage. N is the number of surface sites per area.

In this model a hot atom's path ends by abstraction with probability bq/(a(1 − q) + bq). The cross section for removing D, the decay constant of the D coverage with fluence (incident H atoms per area) at fixed q, is b/(N(a(1 − q) + bq)). The total coverage is steady at q = a/(a + b).
-/

open Real

namespace AbstractionOfAdsorbedDByHot

/-- On a fully covered surface, the probability that a hot atom's path ends by abstraction is 1. -/
theorem abstraction_probability_at_full_coverage (a b : ℝ) (ha : 0 < a) (hb : 0 < b) (hne : a * (1 - 1) + b * 1 ≠ 0) :
    b * 1 / (a * (1 - 1) + b * 1) = 1 := by
  field_simp
  ring

/-- At the steady total coverage a/(a + b), the probability that a hot atom's path ends by abstraction is 1/2. -/
theorem abstraction_probability_at_steady_coverage (a b : ℝ) (ha : 0 < a) (hb : 0 < b) (hne : a * (1 - a / (a + b)) + b * (a / (a + b)) ≠ 0) :
    b * (a / (a + b)) / (a * (1 - a / (a + b)) + b * (a / (a + b))) = 1 / 2 := by
  grind

/-- At the steady total coverage a/(a + b), the cross section for removing D is (a + b)/(2aN). -/
theorem removal_cross_section_at_steady_coverage (a b N : ℝ) (ha : 0 < a) (hb : 0 < b) (hN : 0 < N)
    (hne : N * (a * (1 - a / (a + b)) + b * (a / (a + b))) ≠ 0) :
    b / (N * (a * (1 - a / (a + b)) + b * (a / (a + b)))) = (a + b) / (2 * a * N) := by
  grind

end AbstractionOfAdsorbedDByHot
